import Mathlib

/-!
# Excitation error in electron diffraction by a thin crystal foil

An electron plane wave of wavenumber k = 1/λ scatters elastically in a flat, perfect crystal foil of thickness t. Its wavevector has components kz along the foil normal and kx along an in-plane reciprocal lattice vector of length gg, so k² = kx² + kz². The excitation error is s = −(2·kx·gg + gg²)/(2·kz). The diffracted wave has normal wavevector component κ, with κ² = k² − (kx + gg)², and q = κ − kz. For beam tilt th from the normal, away from the reciprocal lattice vector, s = gg·(sin th − sin tb)/cos th, where tb is the Bragg angle. With extinction distance ξ, put xx = π·t·s and pp = π·t/ξ. A spot's kinematic intensity is pp²·sinc²(xx). Coupling the incident beam to six equivalent, hexagonally arranged beams replaces the argument xx by X₇, with X₇² = (xx + pp)² + 6·pp².
-/

open Real

namespace ExcitationErrorInElectronDiffractionBy

/-- For positive kx, kz and gg, the squared normal wavevector component of the diffracted wave, κ² = kx² + kz² − (kx + gg)², equals kz² + 2·kz·s, where s is the excitation error. -/
theorem diffracted_normal_wavevector_sq_in_terms_of_excitation_error (kx kz gg : ℝ) (hkx : 0 < kx) (hkz : 0 < kz) (hgg : 0 < gg) :
    kx ^ 2 + kz ^ 2 - (kx + gg) ^ 2 = kz ^ 2 + 2 * kz * ((-(2 * kx * gg + gg ^ 2)) / (2 * kz)) := by
  field_simp
  ring

/-- For positive kz and positive normal wavevector transfer q = κ − kz, the excitation error (κ² − kz²)/(2·kz) equals q + q²/(2·kz). -/
theorem excitation_error_in_terms_of_normal_wavevector_transfer (q kz : ℝ) (hq : 0 < q) (hkz : 0 < kz) :
    ((kz + q) ^ 2 - kz ^ 2) / (2 * kz) = q + q ^ 2 / (2 * kz) := by
  field_simp
  ring

/-- For positive gg and tb with cos tb ≠ 0, the derivative of the excitation error with respect to the tilt th, taken at the Bragg angle tb, equals the length gg of the reciprocal lattice vector. -/
theorem excitation_error_slope_at_bragg_angle (gg tb : ℝ) (hgg : 0 < gg) (htb : 0 < tb) (hne : cos tb ≠ 0) :
    deriv (fun th ↦ gg * (sin th - sin tb) / cos th) tb = gg := by
  have hder : HasDerivAt (fun th ↦ gg * (sin th - sin tb) / cos th) _ tb :=
    (((hasDerivAt_id' _).sin.sub_const (sin tb)).const_mul gg).fun_div (hasDerivAt_id' _).cos (by positivity)
  rw [hder.deriv]
  field_simp
  ring

/-- For positive xx and pp, the squared seven-beam sinc argument X₇² = (xx + pp)² + 6·pp² exceeds the squared kinematic argument xx² by 2·pp·xx + 7·pp². -/
theorem seven_beam_minus_kinematic_squared_phase (xx pp : ℝ) (hxx : 0 < xx) (hpp : 0 < pp) :
    (xx + pp) ^ 2 + 6 * pp ^ 2 - xx ^ 2 = 2 * pp * xx + 7 * pp ^ 2 := by
  ring

end ExcitationErrorInElectronDiffractionBy
